import Mathlib

/-!
# Derivatives of the Fermi–Dirac and Bose–Einstein occupations with respect to the reduced chemical potential

Consider a uniform gas of non-interacting particles in grand-canonical equilibrium at temperature T and chemical potential μ, such as a model of the conduction electrons in n-type germanium. In the theorems, x = ε/(k_B T) is the reduced energy of a single-particle state of energy ε, and y = μ/(k_B T) is the reduced chemical potential; k_B is Boltzmann's constant. The mean occupation of the state is taken to be p = 1/(exp(x − y) + 1) for fermions and p = 1/(exp(x − y) − 1) for uncondensed bosons. The variance of the particle number in a large cell is proportional to the integral over states of p(1 − p) for fermions and of p(1 + p) for bosons. The theorems identify these two integrands as derivatives of p with respect to y at fixed x.
-/

open Real

namespace DerivativesOfTheFermiDiracAnd

/-- At fixed reduced energy x, the derivative of the Fermi–Dirac occupation p = 1/(exp(x − y) + 1) with respect to the reduced chemical potential y equals p(1 − p). -/
theorem fermi_occupation_deriv_eq_p_mul_one_sub_p (x y : ℝ) :
    deriv (fun y ↦ 1 / (exp (x - y) + 1)) y = 1 / (exp (x - y) + 1) * (1 - 1 / (exp (x - y) + 1)) := by
  have hder : HasDerivAt (fun y ↦ 1 / (exp (x - y) + 1)) _ y :=
    (hasDerivAt_const _ 1).fun_div (((hasDerivAt_id' _).const_sub x).exp.add_const 1) (by positivity)
  rw [hder.deriv]
  field_simp
  ring

/-- At fixed reduced energy x, and provided exp(x − y) − 1 ≠ 0, the derivative of the Bose–Einstein occupation p = 1/(exp(x − y) − 1) with respect to the reduced chemical potential y equals p(1 + p). -/
theorem bose_occupation_deriv_eq_p_mul_one_add_p (x y : ℝ) (hne : exp (x - y) - 1 ≠ 0) :
    deriv (fun y ↦ 1 / (exp (x - y) - 1)) y = 1 / (exp (x - y) - 1) * (1 + 1 / (exp (x - y) - 1)) := by
  have hder : HasDerivAt (fun y ↦ 1 / (exp (x - y) - 1)) _ y :=
    (hasDerivAt_const _ 1).fun_div (((hasDerivAt_id' _).const_sub x).exp.sub_const 1) hne
  rw [hder.deriv]
  field_simp
  ring

end DerivativesOfTheFermiDiracAnd
